import Mathlib

/-!
# Coefficients in the energy bound for the Overhauser spin-density wave

In Hartree–Fock jellium with the unscreened Coulomb interaction (atomic units, Fermi wave number k_F), a trial spin-density wave mixes occupied and empty plane waves, with amplitude ξ, on two Fermi-surface patches of radius k_F·exp(−ℓ). Its energy per electron, relative to the plane-wave state, is at most

(3k_F/2π)·exp(−6ℓ)·[−Pξ² + 2(κ + 2ℓ)ξ⁴],

where P = ℓ³/3 − 2ℓ² − κℓ and κ = πk_F + 2 − ln 2. This bound is taken as given.

In the theorems, L is the threshold value of ℓ above which P is positive, namely the positive root L = 3 + √(9 + 3κ). Hence κ appears as L(L − 6)/3. The trial state uses ℓ = L + 1/3, and the theorems are the algebraic identities that express P and κ + 2ℓ in terms of L for this choice.
-/

open Real

namespace CoefficientsInTheEnergyBoundFor

/-- With κ = L(L − 6)/3 and ℓ = L + 1/3, the cubic P = ℓ³/3 − 2ℓ² − κℓ, which multiplies −ξ² in the bracket of the energy bound, equals (L + 1/3)(2L − 17/3)/9. -/
theorem quadratic_coefficient_at_threshold_plus_third (L : ℝ) (hL : 0 < L) :
    (L + 1 / 3) ^ 3 / 3 - 2 * (L + 1 / 3) ^ 2 - L * (L - 6) / 3 * (L + 1 / 3) = (L + 1 / 3) * (2 * L - 17 / 3) / 9 := by
  ring

/-- With κ = L(L − 6)/3 and ℓ = L + 1/3, the factor κ + 2ℓ, which multiplies 2ξ⁴ in the bracket of the energy bound, equals (L² + 2)/3. -/
theorem half_quartic_coefficient_at_threshold_plus_third (L : ℝ) (hL : 0 < L) :
    L * (L - 6) / 3 + 2 * (L + 1 / 3) = (L ^ 2 + 2) / 3 := by
  ring

end CoefficientsInTheEnergyBoundFor
